import Mathlib

/-!
# Series resistance of a capacitor with two resistive plates fed from opposite ends

Two uniform ohmic plates separated by a lossless insulator form a capacitor of capacitance C; fringing and induction are neglected. A sinusoidal current of angular frequency ω enters plate 1 at u = 0 and leaves plate 2 at u = 1, where u is position divided by plate length. Ra and Rb are the end-to-end resistances of plates 1 and 2, Rt = Ra + Rb, and dl = (Ra − Rb)/Rt is the asymmetry. Per unit terminal current, Ia and Ib are the currents in plates 1 and 2 toward increasing u, Jx is Ia minus its parallel-division share Rb/Rt, and vv is the local potential of plate 1 minus that of plate 2. Physically, g² = jω·Rt·C with j² = −1, and the amplitudes are complex; the theorems treat the same formulas with real positive g.
-/

open Real

namespace SeriesResistanceOfACapacitorWith

/-- For real positive g and u > 0, the derivative with respect to u of the expression for the current in plate 1 equals −g²/Rt times the voltage vv across the insulator. -/
theorem plate_one_current_slope_proportional_to_voltage (u Ra Rb g Rt vv : ℝ) (hu : 0 < u) (hRa : 0 < Ra) (hRb : 0 < Rb) (hg : 0 < g)
    (eRt : Rt = Ra + Rb)
    (evv : vv = (Ra * cosh (g * (1 - u)) + Rb * cosh (g * u)) / (g * sinh g)) :
    deriv (fun u ↦ Rb / (Ra + Rb) + (Ra * sinh (g * (1 - u)) - Rb * sinh (g * u)) / ((Ra + Rb) * sinh g)) u = (-g ^ 2) / Rt * vv := by
  subst evv eRt
  have hder : HasDerivAt (fun u ↦ Rb / (Ra + Rb) + (Ra * sinh (g * (1 - u)) - Rb * sinh (g * u)) / ((Ra + Rb) * sinh g)) _ u :=
    ((((((hasDerivAt_id' _).const_sub 1).const_mul g).sinh.const_mul Ra).fun_sub (((hasDerivAt_id' _).const_mul g).sinh.const_mul Rb)).div_const ((Ra + Rb) * sinh g)).const_add (Rb / (Ra + Rb))
  rw [hder.deriv]
  field_simp
  ring

/-- The two plate currents Ia = Rb/Rt + Jx and Ib = Ra/Rt − Jx, each per unit terminal current, add up to 1. -/
theorem plate_currents_sum_to_terminal_current (u Ra Rb g Rt Jx Ia Ib : ℝ) (hu : 0 < u) (hRa : 0 < Ra) (hRb : 0 < Rb) (hg : 0 < g)
    (eRt : Rt = Ra + Rb)
    (eJx : Jx = (Ra * sinh (g * (1 - u)) - Rb * sinh (g * u)) / (Rt * sinh g))
    (eIa : Ia = Rb / Rt + Jx) (eIb : Ib = Ra / Rt - Jx) :
    Ia + Ib = 1 := by
  subst eIb eIa eJx eRt
  field_simp
  ring

/-- For real positive g and u > 0, the derivative with respect to u of the expression for the voltage across the insulator equals −Ra·Ia + Rb·Ib, the ohmic drop per unit u in plate 2 minus that in plate 1. -/
theorem voltage_slope_eq_difference_of_ohmic_drops (u Ra Rb g Rt Jx Ia Ib : ℝ) (hu : 0 < u) (hRa : 0 < Ra) (hRb : 0 < Rb) (hg : 0 < g)
    (eRt : Rt = Ra + Rb)
    (eJx : Jx = (Ra * sinh (g * (1 - u)) - Rb * sinh (g * u)) / (Rt * sinh g))
    (eIa : Ia = Rb / Rt + Jx) (eIb : Ib = Ra / Rt - Jx) :
    deriv (fun u ↦ (Ra * cosh (g * (1 - u)) + Rb * cosh (g * u)) / (g * sinh g)) u = (-Ra) * Ia + Rb * Ib := by
  subst eIb eIa eJx eRt
  have hder : HasDerivAt (fun u ↦ (Ra * cosh (g * (1 - u)) + Rb * cosh (g * u)) / (g * sinh g)) _ u :=
    (((((hasDerivAt_id' _).const_sub 1).const_mul g).cosh.const_mul Ra).fun_add (((hasDerivAt_id' _).const_mul g).cosh.const_mul Rb)).div_const (g * sinh g)
  rw [hder.deriv]
  field_simp
  ring

/-- For real positive g, setting Rb = 0 in the expression Ra·Rb/Rt + ((Ra² + Rb²) cosh g + 2·Ra·Rb)/(Rt·g·sinh g) for the terminal impedance gives Ra·(coth g)/g. -/
theorem impedance_with_one_equipotential_plate (Ra g : ℝ) (hRa : 0 < Ra) (hg : 0 < g) (hne : Ra + 0 ≠ 0)
    (hne1 : (Ra + 0) * g * sinh g ≠ 0) :
    Ra * 0 / (Ra + 0) + ((Ra ^ 2 + 0 ^ 2) * cosh g + 2 * Ra * 0) / ((Ra + 0) * g * sinh g) = Ra * cosh g / (g * sinh g) := by
  field_simp
  ring

/-- For real plate currents, the local Joule heat term Ra·Ia² + Rb·Ib² equals the parallel resistance Ra·Rb/Rt plus Rt·Jx², the contribution of the departure from parallel division. -/
theorem joule_term_splits_into_parallel_and_excess_parts (u Ra Rb g Rt Jx Ia Ib : ℝ) (hu : 0 < u) (hRa : 0 < Ra) (hRb : 0 < Rb) (hg : 0 < g)
    (eRt : Rt = Ra + Rb)
    (eJx : Jx = (Ra * sinh (g * (1 - u)) - Rb * sinh (g * u)) / (Rt * sinh g))
    (eIa : Ia = Rb / Rt + Jx) (eIb : Ib = Ra / Rt - Jx) :
    Ra * Ia ^ 2 + Rb * Ib ^ 2 = Ra * Rb / Rt + Rt * Jx ^ 2 := by
  subst eIb eIa eJx eRt
  field_simp
  ring

/-- For positive asymmetry dl, the two contributions to the low-frequency series resistance in units of Rt, the parallel resistance (1 − dl²)/4 and the excess (1 + 3·dl²)/12, add up to 1/3. -/
theorem asymmetry_cancels_in_low_frequency_resistance (dl : ℝ) (hdl : 0 < dl) :
    (1 - dl ^ 2) / 4 + (1 + 3 * dl ^ 2) / 12 = 1 / 3 := by
  ring

end SeriesResistanceOfACapacitorWith
